import Mathlib

/-!
# Reflectance fringes of a rough film: transmission factor and damping exponents

A film of real refractive index m > 0 on a substrate is lit from vacuum at normal incidence, with vacuum wavenumber q. The buried interface is flat. The surface height is Gaussian with rms s and changes only phases. The surface's Fresnel reflection coefficient is a = (1−m)/(1+m). In the smooth film's reflection amplitude (a+y)/(1+ay), y is the buried interface's reflection coefficient including the round-trip phase.

Two beams are kept, one reflected at each boundary. With x = 2q²s², the following height averages are taken as given. The specular amplitudes of the surface and buried beams are damped by exp(−x) and exp(−(m−1)²x). The fringe amplitude is damped by exp(−[1+(m−1)²]x) in specular light and by exp(−m²x) when all reflected light is collected.
-/

open Real

namespace ReflectanceFringesOfARoughFilm

/-- The product of the Fresnel transmission coefficients into the film, 2/(1+m), and out of it, 2m/(1+m), equals 1 − a². -/
theorem transmission_product_eq_one_sub_reflection_sq (m : ℝ) (hm : 0 < m) :
    2 / (1 + m) * (2 * m / (1 + m)) = 1 - ((1 - m) / (1 + m)) ^ 2 := by
  field_simp
  ring

/-- The derivative of the film's reflection amplitude (a+y)/(1+ay) with respect to the buried reflection y, taken at y = 0, equals 1 − a². -/
theorem film_amplitude_deriv_at_zero_buried_reflection (m : ℝ) (hm : 0 < m) (hne : 1 + 0 * (1 - m) / (1 + m) ≠ 0) :
    deriv (fun y ↦ ((1 - m) / (1 + m) + y) / (1 + y * (1 - m) / (1 + m))) 0 = 1 - ((1 - m) / (1 + m)) ^ 2 := by
  have hder : HasDerivAt (fun y ↦ ((1 - m) / (1 + m) + y) / (1 + y * (1 - m) / (1 + m))) _ 0 :=
    ((hasDerivAt_id' _).const_add ((1 - m) / (1 + m))).fun_div ((((hasDerivAt_id' _).mul_const (1 - m)).div_const (1 + m)).const_add 1) (by positivity)
  rw [hder.deriv]
  ring

/-- The coefficient of −x in the fringe damping exponent for all reflected light, m², minus that for specular light, 1 + (m−1)², equals 2(m−1). -/
theorem total_minus_specular_fringe_damping_coefficient (m : ℝ) (hm : 0 < m) :
    m ^ 2 - (1 + (m - 1) ^ 2) = 2 * (m - 1) := by
  ring

/-- The coefficient of −x in the damping exponent of the buried beam's specular amplitude, (m−1)², minus that of the surface beam, 1, equals m(m−2). -/
theorem buried_minus_surface_beam_damping_coefficient (m : ℝ) (hm : 0 < m) :
    (m - 1) ^ 2 - 1 = m * (m - 2) := by
  ring

end ReflectanceFringesOfARoughFilm
